import Mathlib

/-!
# Film area and finger-end correction of an insulation resistance comb

Two interleaved metal combs lie on an insulating board under a uniform, ohmic conducting film. Their parallel fingers are connected alternately to two opposite buses. Nf is the total number of fingers (treated as a real number), ws the width of a finger, gs the gap between neighbouring fingers, and ls the length over which neighbours overlap. Each finger tip ends at the distance gs from the opposite bus, so the buses are ls + 2·gs apart and each finger is ls + gs long. The film considered fills the unmetallised area between the buses and between the outer edges of the outermost fingers.

The number of squares is the sheet resistance divided by the comb resistance. Without leakage at the finger ends it is (Nf − 1)·ls/gs. With the ends included, the film area divided by gs² is taken as its upper bound.
-/

open Real

namespace FilmAreaAndFingerEndCorrection

/-- The area between the buses minus the area of the fingers equals the total area of Nf − 1 overlap strips (gs by ls), 2(Nf − 1) squares of side gs, and Nf tip rectangles (ws by gs). -/
theorem film_area_eq_strips_add_squares_add_tip_rectangles (gs ls ws Nf : ℝ) (hgs : 0 < gs) (hls : 0 < ls) (hws : 0 < ws) (hNf : 0 < Nf) :
    (Nf * ws + (Nf - 1) * gs) * (ls + 2 * gs) - Nf * ws * (ls + gs) = (Nf - 1) * gs * ls + 2 * (Nf - 1) * gs ^ 2 + Nf * ws * gs := by
  ring

/-- The upper bound on the number of squares, film area over gs², divided by the number of squares without end leakage, equals 1 + (2·gs + Nf·ws/(Nf − 1))/ls. -/
theorem upper_bound_squares_ratio_eq_one_add_end_correction (gs ls ws Nf : ℝ) (hgs : 0 < gs) (hls : 0 < ls) (hws : 0 < ws) (hNf : 0 < Nf)
    (hne : gs ^ 2 * (Nf - 1) * ls / gs ≠ 0) (hne1 : Nf - 1 ≠ 0) :
    ((Nf * ws + (Nf - 1) * gs) * (ls + 2 * gs) - Nf * ws * (ls + gs)) / (gs ^ 2 * (Nf - 1) * ls / gs) = 1 + (2 * gs + Nf * ws / (Nf - 1)) / ls := by
  field_simp
  ring

end FilmAreaAndFingerEndCorrection
